import Mathlib

/-!
# Vapour composition over an evaporating binary melt

A well-mixed melt of two species, A and B, evaporates, and no evaporated atom returns. By the Hertz–Knudsen law, the flux of each species is proportional to its atomic fraction in the melt: J_A = K_A·xs and J_B = K_B·(1 − xs). Here xs is the atomic fraction of A in the melt. Zs = K_A/K_B is the relative volatility of A with respect to B, taken to be positive and independent of composition. The fraction of A among the atoms leaving the melt at a given instant, called the vapour fraction below, is then y = J_A/(J_A + J_B) = Zs·xs/(1 + (Zs − 1)·xs). The theorems take this expression as given. They are two steps in finding the composition gradient of a film grown from the vapour.
-/

open Real

namespace VapourCompositionOverAnEvaporatingBinary

/-- For positive Zs and xs and a nonzero denominator 1 + (Zs − 1)·xs, the fraction of A in the vapour minus its fraction in the melt is y − xs = (Zs − 1)·xs·(1 − xs)/(1 + (Zs − 1)·xs). -/
theorem vapour_fraction_minus_melt_fraction (Zs xs : ℝ) (hZs : 0 < Zs) (hxs : 0 < xs) (hne : 1 + (Zs - 1) * xs ≠ 0) :
    Zs * xs / (1 + (Zs - 1) * xs) - xs = (Zs - 1) * xs * (1 - xs) / (1 + (Zs - 1) * xs) := by
  grind

/-- For positive Zs and xs and a nonzero denominator 1 + (Zs − 1)·xs, the derivative of the vapour fraction y with respect to the melt fraction xs, at fixed relative volatility Zs, is Zs/(1 + (Zs − 1)·xs)². -/
theorem deriv_vapour_fraction_wrt_melt_fraction (Zs xs : ℝ) (hZs : 0 < Zs) (hxs : 0 < xs) (hne : 1 + (Zs - 1) * xs ≠ 0)
    (hne1 : (1 + (Zs - 1) * xs) ^ 2 ≠ 0) :
    deriv (fun xs ↦ Zs * xs / (1 + (Zs - 1) * xs)) xs = Zs / (1 + (Zs - 1) * xs) ^ 2 := by
  have hder : HasDerivAt (fun xs ↦ Zs * xs / (1 + (Zs - 1) * xs)) _ xs :=
    ((hasDerivAt_id' _).const_mul Zs).fun_div (((hasDerivAt_id' _).const_mul (Zs - 1)).const_add 1) hne
  rw [hder.deriv]
  ring

end VapourCompositionOverAnEvaporatingBinary
